import Mathlib

/-!
# Coverage of a surface by dissociatively adsorbed dimethyl disulfide

Dimethyl disulfide vapour, an ideal gas at fixed temperature T and pressure p, is in equilibrium with a copper film of M equivalent sites. Each molecule splits into two methylthiolates, which arrive and leave in pairs, hop between sites and do not interact, except that a site holds at most one. The coverage is the mean fraction of filled sites.

The symbol x is the statistical weight of a filled site relative to an empty one, x = √(K p/p°), with the dimensionless equilibrium constant K and the standard pressure p°. The symbol rx is the ratio (1 − x)/(1 + x). A film of M sites has the coverage x/(1 + x) · (1 − rx^(M−1))/(1 + rx^M), and a very large film has x/(1 + x). The symbol s is ln(K p/p°), so that x = exp(s/2).
-/

open Real

namespace CoverageOfASurfaceByDissociatively

/-- For a film of two sites (M = 2) and x > 0, the coverage formula in terms of x and rx simplifies to x²/(1 + x²). -/
theorem two_site_coverage_eq_sq_div_one_add_sq (x rx : ℝ) (hx : 0 < x) (hne : 1 + rx ^ 2 ≠ 0) (erx : rx = (1 - x) / (1 + x)) :
    x / (1 + x) * (1 - rx) / (1 + rx ^ 2) = x ^ 2 / (1 + x ^ 2) := by
  subst erx
  field_simp
  ring

/-- For s > 0, which means above half coverage, the derivative of the large-film coverage with respect to s is half the product of the filled and empty fractions of sites. -/
theorem deriv_large_film_coverage_wrt_log_pressure (s : ℝ) (hs : 0 < s) :
    deriv (fun s ↦ exp (s / 2) / (1 + exp (s / 2))) s = exp (s / 2) / (1 + exp (s / 2)) ^ 2 / 2 := by
  have hder : HasDerivAt (fun s ↦ exp (s / 2) / (1 + exp (s / 2))) _ s :=
    ((hasDerivAt_id' _).div_const 2).exp.fun_div (((hasDerivAt_id' _).div_const 2).exp.const_add 1) (by positivity)
  rw [hder.deriv]
  ring

end CoverageOfASurfaceByDissociatively
